import Mathlib

/-!
# Ground-state exchange-correlation curvature of two electrons in a model jellium film

Two electrons in a spin singlet move along x in the potential ½mω₀²x², with repulsion −½κ(x₁−x₂)². Units are ħ = m = ω₀ = 1. The symbol q > 0 is the ratio of the relative-motion frequency to ω₀, so κ = (1−q²)/2. In the ground state, (x₁+x₂)/√2 and (x₁−x₂)/√2 have variances A = 1/2 and B = 1/(2q). The symbol sq is the variance of the Gaussian density, sq = (A+B)/2 = (1+q)/(4q).

The exchange-correlation potential is ½k_xc·x². Two expressions for its curvature k_xc are taken as given. Local force balance gives κA/sq − D/sq², with D = (A−B)²/(16AB) = (1/2 − 1/(2q))²·q/4. Inverting the Kohn-Sham equation gives the Kohn-Sham curvature 1/(4sq²) minus the external curvature 1 and minus the Hartree curvature −2κ = −(1−q²). The theorems reduce both expressions algebraically to the same function of q.
-/

open Real

namespace GroundStateExchangeCorrelationCurvatureOf

/-- The force-balance expression for the ground-state exchange-correlation curvature, the interaction term κA/sq minus the kinetic term D/sq², equals q²(1−q)(3+q)/(1+q)². -/
theorem ground_state_xc_curvature_from_force_balance (q sq : ℝ) (hq : 0 < q) (esq : sq = (1 + q) / (4 * q)) :
    (1 - q ^ 2) / (4 * sq) - (1 / 2 - 1 / (2 * q)) ^ 2 * q / (4 * sq ^ 2) = q ^ 2 * (1 - q) * (3 + q) / (1 + q) ^ 2 := by
  subst esq
  field_simp
  ring

/-- The ground-state Kohn-Sham curvature 1/(4sq²), minus the external curvature 1 and minus the Hartree curvature −(1−q²), equals q²(1−q)(3+q)/(1+q)². -/
theorem ground_state_xc_curvature_from_kohn_sham_inversion (q sq : ℝ) (hq : 0 < q) (esq : sq = (1 + q) / (4 * q)) :
    1 / (4 * sq ^ 2) - 1 + (1 - q ^ 2) = q ^ 2 * (1 - q) * (3 + q) / (1 + q) ^ 2 := by
  subst esq
  field_simp
  ring

end GroundStateExchangeCorrelationCurvatureOf
